import Mathlib

/-!
# Contact pressure under a wafer at a membrane zone boundary

A carrier membrane presses on the back of a wafer with the uniform pressure p1 for x < 0 and p2 for x > 0, where x is the position perpendicular to the straight zone boundary. The wafer is an unbounded, initially flat, isotropic elastic plate of uniform thickness with small slopes and no in-plane force. It rests without friction on a pad whose contact pressure is k times the local displacement of the wafer towards the pad. With D as the bending stiffness of the plate per unit width, b = (k/(4D))^(1/4) is the inverse of the decay length. The contact pressure is p2 − (p2 − p1)/2 · exp(−bx) cos(bx) on the right side and p1 + (p2 − p1)/2 · exp(bx) cos(bx) on the left side.
-/

open Real

namespace ContactPressureUnderAWaferAt

/-- The expressions for the contact pressure on the two sides have the same value at the zone boundary x = 0. -/
theorem contact_pressures_agree_at_zone_boundary (b p1 p2 : ℝ) (hb : 0 < b) (hp1 : 0 < p1) (hp2 : 0 < p2) :
    p2 - (p2 - p1) / 2 * exp ((-b) * 0) * cos (b * 0) = p1 + (p2 - p1) / 2 * exp (b * 0) * cos (b * 0) := by
  simp
  ring

/-- The expressions for the contact pressure on the two sides have the same first derivative with respect to x at the zone boundary x = 0. -/
theorem contact_pressure_gradients_agree_at_zone_boundary (b p1 p2 : ℝ) (hb : 0 < b) (hp1 : 0 < p1) (hp2 : 0 < p2) :
    deriv (fun x ↦ p2 - (p2 - p1) / 2 * exp ((-b) * x) * cos (b * x)) 0 = deriv (fun x ↦ p1 + (p2 - p1) / 2 * exp (b * x) * cos (b * x)) 0 := by
  have hder1 : HasDerivAt (fun x ↦ p2 - (p2 - p1) / 2 * exp ((-b) * x) * cos (b * x)) _ 0 :=
    ((((hasDerivAt_id' _).const_mul (-b)).exp.const_mul ((p2 - p1) / 2)).fun_mul ((hasDerivAt_id' _).const_mul b).cos).const_sub p2
  have hder2 : HasDerivAt (fun x ↦ p1 + (p2 - p1) / 2 * exp (b * x) * cos (b * x)) _ 0 :=
    ((((hasDerivAt_id' _).const_mul b).exp.const_mul ((p2 - p1) / 2)).fun_mul ((hasDerivAt_id' _).const_mul b).cos).const_add p1
  rw [hder1.deriv, hder2.deriv]
  norm_num

end ContactPressureUnderAWaferAt
